import Mathlib

/-!
# Pseudo-temperature and energy temperature of three phonon groups

Phonons in a semiconductor are divided into three groups that exchange energy by scattering. In the relaxation-time model, each group relaxes toward a common target temperature at its own rate. Group i (i = 1, 2, 3) has the constant heat capacity per volume aᵢ, the relaxation rate rᵢ (the inverse of its relaxation time) and the temperature tᵢ, defined by its energy content. The sums are csum = a1 + a2 + a3 and gsum = a1·r1 + a2·r2 + a3·r3. The energy temperature tes is the average of the tᵢ with weights aᵢ, and the pseudo-temperature tps is their average with weights aᵢ·rᵢ. In the first theorem th is an arbitrary target temperature. In the example with equal heat capacities, the group temperatures are th + dd, th − 2·dd and th + dd, where th is a temperature and dd a positive temperature difference.
-/

open Real

namespace PseudoTemperatureAndEnergyTemperatureOf

/-- If the three groups relax toward the temperature th, the powers per volume they receive through scattering add up to gsum times the difference between th and the pseudo-temperature. -/
theorem total_scattering_power_for_arbitrary_target (a1 a2 a3 r1 r2 r3 t1 t2 t3 th gsum tps : ℝ) (ha1 : 0 < a1) (ha2 : 0 < a2) (ha3 : 0 < a3)
    (hr1 : 0 < r1) (hr2 : 0 < r2) (hr3 : 0 < r3) (ht1 : 0 < t1) (ht2 : 0 < t2) (ht3 : 0 < t3)
    (hth : 0 < th) (egsum : gsum = a1 * r1 + a2 * r2 + a3 * r3)
    (etps : tps = (a1 * r1 * t1 + a2 * r2 * t2 + a3 * r3 * t3) / gsum) :
    a1 * r1 * (th - t1) + a2 * r2 * (th - t2) + a3 * r3 * (th - t3) = gsum * (th - tps) := by
  subst etps egsum
  field_simp
  ring

/-- The pseudo-temperature minus the energy temperature equals a sum over the three pairs of groups, divided by csum·gsum. Each pair contributes the product of its two heat capacities, its difference in relaxation rate and its difference in temperature. -/
theorem pseudo_minus_energy_temperature_as_pair_sum (a1 a2 a3 r1 r2 r3 t1 t2 t3 csum gsum tes tps : ℝ) (ha1 : 0 < a1) (ha2 : 0 < a2)
    (ha3 : 0 < a3) (hr1 : 0 < r1) (hr2 : 0 < r2) (hr3 : 0 < r3) (ht1 : 0 < t1) (ht2 : 0 < t2)
    (ht3 : 0 < t3) (ecsum : csum = a1 + a2 + a3) (egsum : gsum = a1 * r1 + a2 * r2 + a3 * r3)
    (etes : tes = (a1 * t1 + a2 * t2 + a3 * t3) / csum)
    (etps : tps = (a1 * r1 * t1 + a2 * r2 * t2 + a3 * r3 * t3) / gsum) :
    tps - tes = (a1 * a2 * (r1 - r2) * (t1 - t2) + a1 * a3 * (r1 - r3) * (t1 - t3) + a2 * a3 * (r2 - r3) * (t2 - t3)) / (csum * gsum) := by
  subst etps etes egsum ecsum
  field_simp
  ring

/-- For equal heat capacities, relaxation rates in the ratio 1:2:3 and group temperatures th + dd, th − 2·dd and th + dd, the pseudo-temperature is th. -/
theorem pseudo_temperature_for_rates_one_two_three (th dd : ℝ) (hth : 0 < th) (hdd : 0 < dd) :
    (1 * (th + dd) + 2 * (th - 2 * dd) + 3 * (th + dd)) / 6 = th := by
  ring

/-- For equal heat capacities and group temperatures th + dd, th − 2·dd and th + dd, the energy temperature is th. -/
theorem energy_temperature_for_equal_heat_capacities (th dd : ℝ) (hth : 0 < th) (hdd : 0 < dd) :
    (th + dd + (th - 2 * dd) + (th + dd)) / 3 = th := by
  ring

end PseudoTemperatureAndEnergyTemperatureOf
